import Mathlib

/-!
# Carrier transport and ohmic drop in the middle region of a p-i-n diode

The middle region of a forward-biased p-i-n diode (full length Ws, p⁺ side left, x measured from its centre) is quasi-neutral at high injection. Transport is one-dimensional drift and diffusion with constant mobilities ma (electrons) and mb (holes) and thermal voltage vt. Pairs recombine only in this region, with constant lifetime ts.

qq is the elementary charge, ns the density of each carrier species, g = d(ns)/dx, Js the total current density, Es the electric field. Bs = (ma−mb)/(ma+mb), also written Bb. Ds = 2·ma·mb·vt/(ma+mb) is the ambipolar diffusion coefficient.

With L = √(Ds·ts), u = x/L and dl = Ws/(2L), the steady density divided by its mean is f(u) = (dl/sinh(dl))·(cosh(u) − Bb·tanh(dl)·sinh(u)); ss stands for √(1−Bb²·tanh²(dl)).

Qs is the stored hole charge per area at time tt after the current density steps from Ja to Jb.
-/

open Real

namespace CarrierTransportAndOhmicDropIn

/-- If the field is the ohmic term Js/(qq·(ma+mb)·ns) plus the Dember term −Bs·vt·g/ns, the drift-diffusion current densities of electrons and holes add up to Js. -/
theorem electron_and_hole_currents_sum_to_total (ma mb vt qq ns Js g Bs Es : ℝ) (hma : 0 < ma) (hmb : 0 < mb) (hvt : 0 < vt)
    (hqq : 0 < qq) (hns : 0 < ns) (hJs : 0 < Js) (eBs : Bs = (ma - mb) / (ma + mb))
    (eEs : Es = Js / (qq * (ma + mb) * ns) - Bs * vt * g / ns) :
    qq * ma * (ns * Es + vt * g) + qq * mb * (ns * Es - vt * g) = Js := by
  subst eEs eBs
  field_simp
  ring

/-- In the field made of the ohmic and Dember terms, the electron current density equals (1+Bs)·Js/2 + qq·Ds·g. -/
theorem electron_current_in_ambipolar_form (ma mb vt qq ns Js g Bs Ds Es : ℝ) (hma : 0 < ma) (hmb : 0 < mb) (hvt : 0 < vt)
    (hqq : 0 < qq) (hns : 0 < ns) (hJs : 0 < Js) (eBs : Bs = (ma - mb) / (ma + mb))
    (eDs : Ds = 2 * ma * mb * vt / (ma + mb))
    (eEs : Es = Js / (qq * (ma + mb) * ns) - Bs * vt * g / ns) :
    qq * ma * (ns * Es + vt * g) = (1 + Bs) * Js / 2 + qq * Ds * g := by
  subst eEs eDs eBs
  field_simp
  ring

/-- In the field made of the ohmic and Dember terms, the hole current density equals (1−Bs)·Js/2 − qq·Ds·g. -/
theorem hole_current_in_ambipolar_form (ma mb vt qq ns Js g Bs Ds Es : ℝ) (hma : 0 < ma) (hmb : 0 < mb) (hvt : 0 < vt)
    (hqq : 0 < qq) (hns : 0 < ns) (hJs : 0 < Js) (eBs : Bs = (ma - mb) / (ma + mb))
    (eDs : Ds = 2 * ma * mb * vt / (ma + mb))
    (eEs : Es = Js / (qq * (ma + mb) * ns) - Bs * vt * g / ns) :
    qq * mb * (ns * Es - vt * g) = (1 - Bs) * Js / 2 - qq * Ds * g := by
  subst eEs eDs eBs
  field_simp
  ring

/-- The ambipolar diffusion coefficient equals (1−Bs²)·(ma+mb)·vt/2. -/
theorem ambipolar_coefficient_via_mobility_asymmetry (ma mb vt Bs Ds : ℝ) (hma : 0 < ma) (hmb : 0 < mb) (hvt : 0 < vt)
    (eBs : Bs = (ma - mb) / (ma + mb)) (eDs : Ds = 2 * ma * mb * vt / (ma + mb)) :
    Ds = (1 - Bs ^ 2) * (ma + mb) * vt / 2 := by
  subst eDs eBs
  field_simp
  ring

/-- For Bb > 0, the derivative of the normalized density f with respect to u at the n⁺ end, u = dl, is (1−Bb)·dl. -/
theorem density_profile_slope_at_n_end (dl Bb : ℝ) (hdl : 0 < dl) (hBb : 0 < Bb) :
    deriv (fun u ↦ dl / sinh dl * (cosh u - Bb * tanh dl * sinh u)) dl = (1 - Bb) * dl := by
  have hder : HasDerivAt (fun u ↦ dl / sinh dl * (cosh u - Bb * tanh dl * sinh u)) _ dl :=
    ((hasDerivAt_id' _).cosh.fun_sub ((hasDerivAt_id' _).sinh.const_mul (Bb * tanh dl))).const_mul (dl / sinh dl)
  rw [hder.deriv]
  rw [Real.tanh_eq_sinh_div_cosh]
  field_simp

/-- For Bb > 0, the normalized density at the p⁺ end, u = −dl, is (dl/tanh(dl))·(1 + Bb·tanh²(dl)). -/
theorem density_profile_value_at_p_end (dl Bb : ℝ) (hdl : 0 < dl) (hBb : 0 < Bb) :
    dl / sinh dl * (cosh (-dl) - Bb * tanh dl * sinh (-dl)) = dl / tanh dl * (1 + Bb * (tanh dl) ^ 2) := by
  simp only [Real.sinh_eq, Real.cosh_eq, Real.tanh_eq_sinh_div_cosh]
  field_simp
  ring

/-- For Bb > 0, the normalized density at the n⁺ end, u = dl, is (dl/tanh(dl))·(1 − Bb·tanh²(dl)). -/
theorem density_profile_value_at_n_end (dl Bb : ℝ) (hdl : 0 < dl) (hBb : 0 < Bb) :
    dl / sinh dl * (cosh dl - Bb * tanh dl * sinh dl) = dl / tanh dl * (1 - Bb * (tanh dl) ^ 2) := by
  rw [Real.tanh_eq_sinh_div_cosh]
  field_simp

/-- For ss > 0, the derivative of 2·arctan(ss·sinh(u))/ss with respect to u is 2·cosh(u)/(1 + ss²·sinh²(u)), the integrand that arises in the ohmic drop for the profile f. -/
theorem antiderivative_of_ohmic_drop_integrand (u ss : ℝ) (hss : 0 < ss) (hne : 1 + ss ^ 2 * (sinh u) ^ 2 ≠ 0) :
    deriv (fun u ↦ 2 * arctan (ss * sinh u) / ss) u = 2 * cosh u / (1 + ss ^ 2 * (sinh u) ^ 2) := by
  have hder : HasDerivAt (fun u ↦ 2 * arctan (ss * sinh u) / ss) _ u :=
    (((hasDerivAt_id' _).sinh.const_mul ss).arctan.const_mul 2).div_const ss
  rw [hder.deriv]
  field_simp

/-- The expression Ws²/((ma+mb)·ts) for the ohmic drop at uniform density equals 2·(1−Bs²)·dl²·vt, with dl² written as Ws²/(4·Ds·ts). -/
theorem uniform_ohmic_drop_via_thermal_voltage (ma mb vt ts Ws Bs Ds : ℝ) (hma : 0 < ma) (hmb : 0 < mb) (hvt : 0 < vt) (hts : 0 < ts)
    (hWs : 0 < Ws) (eBs : Bs = (ma - mb) / (ma + mb))
    (eDs : Ds = 2 * ma * mb * vt / (ma + mb)) :
    2 * (1 - Bs ^ 2) * (Ws ^ 2 / (4 * Ds * ts)) * vt = Ws ^ 2 / ((ma + mb) * ts) := by
  subst eDs eBs
  field_simp
  ring

/-- The expression 2·dl²·vt for the leading-order potential difference across a short region, with dl² written as Ws²/(4·Ds·ts), equals (Ws²/(4·ts))·(1/ma + 1/mb). -/
theorem short_region_voltage_via_inverse_mobilities (ma mb vt ts Ws Ds : ℝ) (hma : 0 < ma) (hmb : 0 < mb) (hvt : 0 < vt) (hts : 0 < ts)
    (hWs : 0 < Ws) (eDs : Ds = 2 * ma * mb * vt / (ma + mb)) :
    2 * (Ws ^ 2 / (4 * Ds * ts)) * vt = Ws ^ 2 / (4 * ts) * (1 / ma + 1 / mb) := by
  subst eDs
  field_simp
  ring

/-- The stored charge Qs = ts·(Jb − (Jb−Ja)·exp(−tt/ts)) satisfies d(Qs)/d(tt) = Jb − Qs/ts at times tt > 0. -/
theorem step_response_satisfies_charge_balance (ts tt Ja Jb Qs : ℝ) (hts : 0 < ts) (htt : 0 < tt) (hJa : 0 < Ja) (hJb : 0 < Jb)
    (eQs : Qs = ts * (Jb - (Jb - Ja) * exp ((-tt) / ts))) :
    deriv (fun tt ↦ ts * (Jb - (Jb - Ja) * exp ((-tt) / ts))) tt = Jb - Qs / ts := by
  subst eQs
  have hder : HasDerivAt (fun tt ↦ ts * (Jb - (Jb - Ja) * exp ((-tt) / ts))) _ tt :=
    ((((hasDerivAt_id' _).fun_neg.div_const ts).exp.const_mul (Jb - Ja)).const_sub Jb).const_mul ts
  rw [hder.deriv]
  field_simp
  ring

/-- At tt = 0, the stored charge ts·(Jb − (Jb−Ja)·exp(−tt/ts)) equals Ja·ts, the steady value for the current density before the step. -/
theorem step_response_starts_at_old_steady_charge (ts Ja Jb : ℝ) (hts : 0 < ts) (hJa : 0 < Ja) (hJb : 0 < Jb) :
    ts * (Jb - (Jb - Ja) * exp ((-0) / ts)) = Ja * ts := by
  simp
  ring

end CarrierTransportAndOhmicDropIn
